import Mathlib

/-!
# Lifetime of a sacrificial barrier consumed from both faces

A planar barrier film of initial thickness W is consumed at its two faces, a and b, by independent reactions, each limited by diffusion through its own growing product layer. At constant temperature, the thickness of original barrier consumed at each face by time s is √(ka·s) and √(kb·s), where ka and kb are the parabolic rate constants. The unreacted barrier left at time s has thickness ell. The film is exhausted at the lifetime W²/(√ka + √kb)².

For the temperature dependence, both rate constants follow Arrhenius laws in th = 1/(k_B·T), with activation energies qa and qb. In that theorem, ka and kb denote the constant prefactors instead, and sa and sb are the square roots of the rate constants at th.
-/

open Real

namespace LifetimeOfASacrificialBarrierConsumed

/-- For the consumed thickness √(ka·s) at face a, twice the thickness times its rate of increase equals the rate constant ka. -/
theorem consumed_thickness_satisfies_parabolic_rate_law (ka s : ℝ) (hka : 0 < ka) (hs : 0 < s) :
    2 * √(ka * s) * deriv (fun s ↦ √(ka * s)) s = ka := by
  have hder : HasDerivAt (fun s ↦ √(ka * s)) _ s :=
    ((hasDerivAt_id' _).const_mul ka).sqrt (by positivity)
  rw [hder.deriv]
  field_simp

/-- The remaining barrier thickness decreases at the rate of a single parabolic reaction with constant (√ka + √kb)², where W − ell is the total consumed thickness. -/
theorem remaining_thickness_follows_single_parabolic_law (ka kb s W ell : ℝ) (hka : 0 < ka) (hkb : 0 < kb) (hs : 0 < s) (hW : 0 < W)
    (hne : 2 * (W - ell) ≠ 0) (eell : ell = W - (√ka + √kb) * √s) :
    deriv (fun s ↦ W - (√ka + √kb) * √s) s = (-(√ka + √kb) ^ 2) / (2 * (W - ell)) := by
  subst eell
  have hder : HasDerivAt (fun s ↦ W - (√ka + √kb) * √s) _ s :=
    (((hasDerivAt_id' _).sqrt (by positivity)).const_mul (√ka + √kb)).const_sub W
  rw [hder.deriv]
  field_simp
  ring

/-- The derivative of the logarithm of the lifetime with respect to the logarithm of ka is −√ka/(√ka + √kb), which is minus the fraction of the film consumed at face a by exhaustion. -/
theorem lifetime_sensitivity_to_rate_constant (ka kb W : ℝ) (hka : 0 < ka) (hkb : 0 < kb) (hW : 0 < W) :
    ka * deriv (fun ka ↦ log (W ^ 2 / (√ka + √kb) ^ 2)) ka = (-√ka) / (√ka + √kb) := by
  have hder : HasDerivAt (fun ka ↦ log (W ^ 2 / (√ka + √kb) ^ 2)) _ ka :=
    ((hasDerivAt_const _ (W ^ 2)).fun_div ((((hasDerivAt_id' _).sqrt (by positivity)).add_const (√kb)).fun_pow 2) (by positivity)).log (by positivity)
  rw [hder.deriv]
  field_simp
  rw [Real.sq_sqrt (by positivity)]
  ring

/-- The derivative of the logarithm of the lifetime with respect to 1/(k_B·T) is the mean of the activation energies qa and qb, weighted by the square roots of the two rate constants at that temperature. -/
theorem apparent_activation_energy_of_lifetime (ka kb W qa qb th sa sb : ℝ) (hka : 0 < ka) (hkb : 0 < kb) (hW : 0 < W) (hqa : 0 < qa)
    (hqb : 0 < qb) (hth : 0 < th) (esa : sa = √ka * exp ((-qa) * th / 2))
    (esb : sb = √kb * exp ((-qb) * th / 2)) :
    deriv (fun th ↦ 2 * log W - 2 * log (√ka * exp ((-qa) * th / 2) + √kb * exp ((-qb) * th / 2))) th = (sa * qa + sb * qb) / (sa + sb) := by
  subst esb esa
  have hder : HasDerivAt (fun th ↦ 2 * log W - 2 * log (√ka * exp ((-qa) * th / 2) + √kb * exp ((-qb) * th / 2))) _ th :=
    (((((((hasDerivAt_id' _).const_mul (-qa)).div_const 2).exp.const_mul (√ka)).fun_add ((((hasDerivAt_id' _).const_mul (-qb)).div_const 2).exp.const_mul (√kb))).log (by positivity)).const_mul 2).const_sub (2 * log W)
  rw [hder.deriv]
  ring

end LifetimeOfASacrificialBarrierConsumed
